import Mathlib

/-!
# Force schedule for constant cut rate with a dulling conditioner disc

A diamond conditioner disc, pressed on a polishing pad with force F, dulls with the load dose W = ∫F dt, where t is contact time. The assumed cut rate is kF exp(−W/b), with positive constants k and b; b is the disc's dose constant (force × time). A new disc meets the target rate ka at the starting force a.

Holding the target requires F = a/(1 − at/b), which diverges at time b/a; x = at/b is time as a fraction of this divergence time. The symbol v has two meanings. As a force limit v > a, it ends the usable life at (b/a)(1 − a/v). As a constant force v > a, it keeps the rate at or above target for the time (b/v) log(v/a), with log the natural logarithm. The theorems take these expressions as given.
-/

open Real

namespace ForceScheduleForConstantCutRate

/-- Under the constant-rate schedule, the reciprocal force (1 − at/b)/a has time derivative −1/b, independent of the starting force a. -/
theorem reciprocal_force_has_constant_slope (a b t : ℝ) (ha : 0 < a) (hb : 0 < b) (ht : 0 < t) :
    deriv (fun t ↦ (1 - a * t / b) / a) t = (-1) / b := by
  have hder : HasDerivAt (fun t ↦ (1 - a * t / b) / a) _ t :=
    ((((hasDerivAt_id' _).const_mul a).div_const b).const_sub 1).div_const a
  rw [hder.deriv]
  field_simp

/-- At the time t = xb/a, with x > 0 and x ≠ 1, the time derivative of the schedule a/(1 − at/b) equals F²/b, where F = a/(1 − x) is its value at that time. -/
theorem force_derivative_eq_force_squared_over_dose_constant (x a b : ℝ) (hx : 0 < x) (ha : 0 < a) (hb : 0 < b) (hne : 1 - a * (x * b / a) / b ≠ 0)
    (hne1 : 1 - x ≠ 0) :
    deriv (fun t ↦ a / (1 - a * t / b)) (x * b / a) = (a / (1 - x)) ^ 2 / b := by
  have hder : HasDerivAt (fun t ↦ a / (1 - a * t / b)) _ (x * b / a) :=
    (hasDerivAt_const _ a).fun_div ((((hasDerivAt_id' _).const_mul a).div_const b).const_sub 1) (by positivity)
  rw [hder.deriv]
  field_simp
  ring

/-- The divergence time b/a minus the usable life (b/a)(1 − a/v) under the force limit v equals b/v, independent of the starting force a. -/
theorem divergence_time_minus_usable_life (a b v : ℝ) (ha : 0 < a) (hb : 0 < b) (hv : 0 < v) :
    b / a - b / a * (1 - a / v) = b / v := by
  field_simp
  ring

/-- The life (b/v) log(v/a) at a constant force v has derivative (b/v²)(1 − log(v/a)) with respect to v. -/
theorem derivative_of_constant_force_life (a b v : ℝ) (ha : 0 < a) (hb : 0 < b) (hv : 0 < v) :
    deriv (fun v ↦ b / v * log (v / a)) v = b / v ^ 2 * (1 - log (v / a)) := by
  have hder : HasDerivAt (fun v ↦ b / v * log (v / a)) _ v :=
    ((hasDerivAt_const _ b).fun_div (hasDerivAt_id' _) (by positivity)).fun_mul (((hasDerivAt_id' _).div_const a).log (by positivity))
  rw [hder.deriv]
  field_simp
  ring

end ForceScheduleForConstantCutRate
